import Mathlib

/-!
# Logarithmic sensitivities of the minimum tunnel-oxide thickness for charge retention

A floating gate loses charge by tunnelling through an oxide without traps or image forces, with effective mass mm and barrier height ph. For a thick rectangular barrier, losing at most a fraction f within the retention time t_R requires a thickness of at least d₀ = b/√(2·mm·ph). Here b = ħL/2, L = ln[t_R/(λt₀)], λ = −ln(1 − f), and t₀ is the prefactor of the discharge time constant, held fixed. The variable tt is t_R in units of 100λt₀, so L = ln(100·tt); d₀ is proportional to L.

An oxide voltage of magnitude V tilts the barrier and multiplies the WKB exponent by a factor g(x), where x = qV/ph and q is the elementary charge. For x ≥ 1 the barrier is triangular (Fowler–Nordheim tunnelling) and g(x) = 2/(3x). In the theorems, log is the natural logarithm.
-/

open Real

namespace LogarithmicSensitivitiesOfTheMinimumTunnel

/-- At fixed positive b and barrier height ph, the thickness bound d₀ = b/√(2·mm·ph) has logarithmic sensitivity ∂ln d₀/∂ln mm = −1/2 to the effective mass. -/
theorem thickness_log_sensitivity_to_mass_eq_neg_half (b mm ph : ℝ) (hb : 0 < b) (hmm : 0 < mm) (hph : 0 < ph) :
    mm * deriv (fun mm ↦ log (b / √(2 * mm * ph))) mm = (-1) / 2 := by
  have hder : HasDerivAt (fun mm ↦ log (b / √(2 * mm * ph))) _ mm :=
    ((hasDerivAt_const _ b).fun_div ((((hasDerivAt_id' _).const_mul 2).mul_const ph).sqrt (by positivity)) (by positivity)).log (by positivity)
  rw [hder.deriv]
  field_simp
  rw [Real.sq_sqrt (by positivity)]
  ring

/-- At fixed positive b and effective mass mm, the thickness bound d₀ = b/√(2·mm·ph) has logarithmic sensitivity ∂ln d₀/∂ln ph = −1/2 to the barrier height. -/
theorem thickness_log_sensitivity_to_barrier_height_eq_neg_half (b mm ph : ℝ) (hb : 0 < b) (hmm : 0 < mm) (hph : 0 < ph) :
    ph * deriv (fun ph ↦ log (b / √(2 * mm * ph))) ph = (-1) / 2 := by
  have hder : HasDerivAt (fun ph ↦ log (b / √(2 * mm * ph))) _ ph :=
    ((hasDerivAt_const _ b).fun_div (((hasDerivAt_id' _).const_mul (2 * mm)).sqrt (by positivity)) (by positivity)).log (by positivity)
  rw [hder.deriv]
  field_simp
  rw [Real.sq_sqrt (by positivity)]
  ring

/-- The factor L = ln(100·tt) of the thickness bound has logarithmic sensitivity 1/L to the retention time tt, for tt > 0 and L ≠ 0. -/
theorem thickness_factor_log_sensitivity_to_retention_time_eq_reciprocal (tt : ℝ) (htt : 0 < tt) (hne : log (100 * tt) ≠ 0) :
    tt * deriv (fun tt ↦ log (log (100 * tt))) tt = 1 / log (100 * tt) := by
  have hder : HasDerivAt (fun tt ↦ log (log (100 * tt))) _ tt :=
    (((hasDerivAt_id' _).const_mul 100).log (by positivity)).log hne
  rw [hder.deriv]
  field_simp

/-- The triangular-barrier expression g(x) = 2/(3x) satisfies −x·dg/dx = g(x) for positive reduced voltage x. -/
theorem triangular_barrier_factor_eq_neg_log_voltage_derivative (x : ℝ) (hx : 0 < x) :
    (-x) * deriv (fun x ↦ 2 / (3 * x)) x = 2 / (3 * x) := by
  have hder : HasDerivAt (fun x ↦ 2 / (3 * x)) _ x :=
    (hasDerivAt_const _ 2).fun_div ((hasDerivAt_id' _).const_mul 3) (by positivity)
  rw [hder.deriv]
  field_simp
  ring

end LogarithmicSensitivitiesOfTheMinimumTunnel
